import Mathlib

/-!
# Identities for the Dirac energy of a hydrogenic 1s trial spinor

One electron moves in the Coulomb potential −Z/r of a fixed point nucleus, described by the radial Dirac operator for s₁/₂ symmetry (κ = −1) in Hartree atomic units. The trial spinor has a large radial component f ∝ rˢe^(−λr) and a small component βf. For 0 < Z < c its energy has a saddle point at the amplitude ratio β* = −Z/(c(1 + γ)), where γ = √(1 − Z²/c²).

In the theorems, k is the speed of light c, g is γ, Zs is the nuclear charge Z, written as c√(1 − γ²), and bs is β*. The variable r is the distance from the nucleus, and lam is the exponent λ. The operator d/dr − 1/r, multiplied by c, is the lower off-diagonal element of the radial Dirac operator and acts on the large component.
-/

open Real

namespace IdentitiesForTheDiracEnergyOf

/-- For c > 0, γ > 0 and Z = c√(1 − γ²), the amplitude ratio β* = −Z/(c(1 + γ)) satisfies 2β*/(1 + β*²) = −Z/c. -/
theorem two_mul_saddle_ratio_div_one_add_sq_eq_neg_charge_div_c (k g Zs bs : ℝ) (hk : 0 < k) (hg : 0 < g) (hne : 1 + bs ^ 2 ≠ 0)
    (eZs : Zs = k * √(1 - g ^ 2)) (ebs : bs = (-Zs) / (k * (1 + g))) :
    2 * bs / (1 + bs ^ 2) = (-Zs) / k := by
  subst ebs eZs
  grind

/-- For c > 0, γ > 0 and Z = c√(1 − γ²), the amplitude ratio β* = −Z/(c(1 + γ)) satisfies Z + cγβ* = −cβ*. -/
theorem charge_add_c_gamma_saddle_ratio_eq_neg_c_saddle_ratio (k g Zs bs : ℝ) (hk : 0 < k) (hg : 0 < g) (eZs : Zs = k * √(1 - g ^ 2))
    (ebs : bs = (-Zs) / (k * (1 + g))) :
    Zs + k * g * bs = (-k) * bs := by
  subst ebs eZs
  field_simp
  ring

/-- For r > 0 and λ > 0, the radial function f = r e^(−λr) satisfies (d/dr − 1/r)f = −λf, with f/r written as e^(−λr). -/
theorem radial_operator_multiplies_r_exp_by_neg_lambda (r lam : ℝ) (hr : 0 < r) (hlam : 0 < lam) :
    deriv (fun r ↦ r * exp ((-lam) * r)) r - exp ((-lam) * r) = (-lam) * r * exp ((-lam) * r) := by
  have hder : HasDerivAt (fun r ↦ r * exp ((-lam) * r)) _ r :=
    (hasDerivAt_id' _).fun_mul ((hasDerivAt_id' _).const_mul (-lam)).exp
  rw [hder.deriv]
  ring

end IdentitiesForTheDiracEnergyOf
